import Mathlib

/-!
# Critical stretch and axial stress of an fcc crystal under lateral stress

An fcc crystal such as copper is stretched along a cube axis, with shears locked and equal lateral stresses. Its model energy per reference volume is ½·ks·θ² + ½·cs·(s₁² + s₂² + s₃²) + bs·s₁s₂s₃, where θ is the sum of the logarithmic strains and sᵢ are their deviatoric parts. Thus ks is the bulk modulus, cs is C₁₁ − C₁₂, and bs is the cubic coefficient. The side device holds fixed the forces conjugate to the strain measure (λ^(2m) − 1)/(2m), with m > 0. In the critical state, where the square cross-section becomes neutral to turning rectangular, t is the lateral Kirchhoff stress (true stress times volume ratio, tension positive), ss is the axial deviatoric strain s₁, and xs is the logarithm of the axial stretch. The premises are the critical condition for ss and, in the first theorem, the model's relation for xs.
-/

open Real

namespace CriticalStretchAndAxialStressOf

/-- The logarithm of the critical axial stretch equals its value for stress-free sides plus a linear and a quadratic term in the lateral stress. -/
theorem critical_log_stretch_eq_quadratic_in_lateral_stress (m cs ks bs t ss xs : ℝ) (hm : 0 < m) (hcs : 0 < cs) (hks : 0 < ks) (hbs : 0 < bs)
    (ess : ss = cs / bs - 2 * m * t / bs)
    (exs : xs = ss + (t + cs * ss / 2 + bs * ss ^ 2 / 4) / (3 * ks)) :
    xs = cs / bs * (1 + cs / (4 * ks)) + t * (1 / (3 * ks) - 2 * m * (1 / bs + cs / (3 * ks * bs))) + m ^ 2 * t ^ 2 / (3 * ks * bs) := by
  subst exs ess
  field_simp
  ring

/-- The axial Kirchhoff stress of the model, t + 3·cs·ss/2 + 3·bs·ss²/4, equals at the critical state its value for stress-free sides, 9·cs²/(4·bs), plus a linear and a quadratic term in the lateral stress. -/
theorem critical_axial_stress_eq_quadratic_in_lateral_stress (m cs bs t ss : ℝ) (hm : 0 < m) (hcs : 0 < cs) (hbs : 0 < bs)
    (ess : ss = cs / bs - 2 * m * t / bs) :
    t + 3 * cs * ss / 2 + 3 * bs * ss ^ 2 / 4 = 9 * cs ^ 2 / (4 * bs) + t * (1 - 6 * m * cs / bs) + 3 * m ^ 2 * t ^ 2 / bs := by
  subst ess
  field_simp
  ring

end CriticalStretchAndAxialStressOf
